import Mathlib

/-!
# Surface segregation and surface tension of an ideal binary solder

A molten two-component solder at equilibrium at temperature T consists of a bulk and a clean, flat surface monolayer. Both are ideal solutions, and both components cover the same molar area A.

b1 and b2 are the amounts of the components in the bulk, u1 and u2 their pure-liquid bulk molar Gibbs energies, and rt is RT, with R the gas constant. xx is the bulk mole fraction of component 2, so 1 − xx is that of component 1. With γ₁ and γ₂ the pure liquids' surface tensions, ga is γ₁, gt is the thermal tension RT/A, and kk is the segregation coefficient exp((γ₂ − γ₁)/gt).

The Butler equations give the surface mole fraction of component 1 as kk·(1 − xx)/(kk·(1 − xx) + xx) and the alloy's surface tension as ga − gt·log(1 − xx + xx/kk), with log the natural logarithm. These expressions are taken as given.
-/

open Real

namespace SurfaceSegregationAndSurfaceTensionOf

/-- For positive b1, b2, rt, u1 and u2, the derivative of the ideal bulk Gibbs energy with respect to the amount b1, at fixed b2, is u1 + rt·log(b1/(b1 + b2)). This is the chemical potential of component 1 in the bulk. -/
theorem bulk_chemical_potential_of_ideal_solution (b1 b2 rt u1 u2 : ℝ) (hb1 : 0 < b1) (hb2 : 0 < b2) (hrt : 0 < rt) (hu1 : 0 < u1)
    (hu2 : 0 < u2) :
    deriv (fun b1 ↦ b1 * (u1 + rt * log (b1 / (b1 + b2))) + b2 * (u2 + rt * log (b2 / (b1 + b2)))) b1 = u1 + rt * log (b1 / (b1 + b2)) := by
  have hder : HasDerivAt (fun b1 ↦ b1 * (u1 + rt * log (b1 / (b1 + b2))) + b2 * (u2 + rt * log (b2 / (b1 + b2)))) _ b1 :=
    ((hasDerivAt_id' _).fun_mul (((((hasDerivAt_id' _).fun_div ((hasDerivAt_id' _).add_const b2) (by positivity)).log (by positivity)).const_mul rt).const_add u1)).fun_add ((((((hasDerivAt_const _ b2).fun_div ((hasDerivAt_id' _).add_const b2) (by positivity)).log (by positivity)).const_mul rt).const_add u2).const_mul b2)
  rw [hder.deriv]
  field_simp
  ring

/-- The surface mole fraction of component 1 minus its bulk mole fraction equals (kk − 1)·(1 − xx)·xx/(kk·(1 − xx) + xx), for positive kk and xx and a nonzero denominator. -/
theorem surface_minus_bulk_mole_fraction (kk xx : ℝ) (hkk : 0 < kk) (hxx : 0 < xx) (hne : kk * (1 - xx) + xx ≠ 0) :
    kk * (1 - xx) / (kk * (1 - xx) + xx) - (1 - xx) = (kk - 1) * (1 - xx) * xx / (kk * (1 - xx) + xx) := by
  field_simp
  ring

/-- At xx = 0, pure liquid 1, the derivative of the surface tension with respect to the bulk mole fraction of component 2 is gt·(1 − 1/kk). -/
theorem surface_tension_slope_at_pure_component_one (ga gt kk : ℝ) (hga : 0 < ga) (hgt : 0 < gt) (hkk : 0 < kk) :
    deriv (fun xx ↦ ga - gt * log (1 - xx + xx / kk)) 0 = gt * (1 - 1 / kk) := by
  have hder : HasDerivAt (fun xx ↦ ga - gt * log (1 - xx + xx / kk)) _ 0 :=
    (((((hasDerivAt_id' _).const_sub 1).fun_add ((hasDerivAt_id' _).div_const kk)).log (by positivity)).const_mul gt).const_sub ga
  rw [hder.deriv]
  ring

/-- At xx = 1, pure liquid 2, the derivative of the surface tension with respect to the bulk mole fraction of component 2 is gt·(kk − 1). -/
theorem surface_tension_slope_at_pure_component_two (ga gt kk : ℝ) (hga : 0 < ga) (hgt : 0 < gt) (hkk : 0 < kk) :
    deriv (fun xx ↦ ga - gt * log (1 - xx + xx / kk)) 1 = gt * (kk - 1) := by
  have hder : HasDerivAt (fun xx ↦ ga - gt * log (1 - xx + xx / kk)) _ 1 :=
    (((((hasDerivAt_id' _).const_sub 1).fun_add ((hasDerivAt_id' _).div_const kk)).log (by positivity)).const_mul gt).const_sub ga
  rw [hder.deriv]
  field_simp
  ring

end SurfaceSegregationAndSurfaceTensionOf
